import Mathlib

/-!
# The BB1 composite rotation: first-order error cancellation and fidelity of a π rotation

A resonant pulse meant to rotate a two-level atom by θ about the x axis (0<θ<4π) has a constant fractional amplitude error ep. The BB1 sequence appends pulses of nominal areas π, 2π, π and phases p, 3p, p, where cos p = −θ/(4π), all with the same error. With actual propagator V (rotating-wave approximation) and target U, the error operator is VU† = e₀−i(e_x·σ_x+e_y·σ_y+e_z·σ_z), and the fidelity is |e₀|. The closed forms of e₀, e_x and e_y are taken as given. The variable x = π·ep is the excess angle of a π pulse. For θ = π and |ep| ≤ 1, kk = cos(π·ep/2) is the fidelity of the uncorrected single pulse, dd = 1−kk is its infidelity, and polyk = (15·kk−10·kk³+3·kk⁵)/8 is the BB1 fidelity.
-/

open Real

namespace TheBbCompositeRotationFirstOrder

/-- For every phase p, the component e_x of the BB1 error operator has zero derivative with respect to the excess angle x at x = 0. -/
theorem error_x_component_deriv_zero_at_zero_error (p : ℝ) :
    deriv (fun x ↦ 2 * cos p * sin x * (1 - (cos p) ^ 2 * (1 - cos x)) * cos (2 * cos p * x) - (1 - 2 * (cos p) ^ 2 * (sin x) ^ 2) * sin (2 * cos p * x)) 0 = 0 := by
  have hder : HasDerivAt (fun x ↦ 2 * cos p * sin x * (1 - (cos p) ^ 2 * (1 - cos x)) * cos (2 * cos p * x) - (1 - 2 * (cos p) ^ 2 * (sin x) ^ 2) * sin (2 * cos p * x)) _ 0 :=
    ((((hasDerivAt_id' _).sin.const_mul (2 * cos p)).fun_mul ((((hasDerivAt_id' _).cos.const_sub 1).const_mul ((cos p) ^ 2)).const_sub 1)).fun_mul ((hasDerivAt_id' _).const_mul (2 * cos p)).cos).fun_sub (((((hasDerivAt_id' _).sin.fun_pow 2).const_mul (2 * (cos p) ^ 2)).const_sub 1).fun_mul ((hasDerivAt_id' _).const_mul (2 * cos p)).sin)
  rw [hder.deriv]
  norm_num

/-- For every phase p, the component e_y of the BB1 error operator has zero derivative with respect to the excess angle x at x = 0. -/
theorem error_y_component_deriv_zero_at_zero_error (p : ℝ) :
    deriv (fun x ↦ (-2) * (cos p) ^ 2 * sin p * sin x * (1 - cos x) * cos (2 * cos p * x)) 0 = 0 := by
  have hder : HasDerivAt (fun x ↦ (-2) * (cos p) ^ 2 * sin p * sin x * (1 - cos x) * cos (2 * cos p * x)) _ 0 :=
    (((hasDerivAt_id' _).sin.const_mul ((-2) * (cos p) ^ 2 * sin p)).fun_mul ((hasDerivAt_id' _).cos.const_sub 1)).fun_mul ((hasDerivAt_id' _).const_mul (2 * cos p)).cos
  rw [hder.deriv]
  norm_num

/-- For a π rotation, the scalar part e₀ of the BB1 error operator, written in terms of the single-pulse fidelity kk, simplifies to (15·kk − 10·kk³ + 3·kk⁵)/8. -/
theorem pi_rotation_scalar_part_eq_fidelity_polynomial (kk polyk : ℝ) (epolyk : polyk = (15 * kk - 10 * kk ^ 3 + 3 * kk ^ 5) / 8) :
    kk * (1 - kk ^ 2 * (1 - kk ^ 2) / 2) + kk * (1 - kk ^ 2) * (1 - (1 - kk ^ 2) / 8) = polyk := by
  subst epolyk
  ring

/-- For a π rotation, the BB1 fidelity polynomial minus the single-pulse fidelity kk equals kk·(1 − kk²)·(7 − 3·kk²)/8. -/
theorem bb1_minus_single_pulse_fidelity_factored (kk polyk : ℝ) (epolyk : polyk = (15 * kk - 10 * kk ^ 3 + 3 * kk ^ 5) / 8) :
    polyk - kk = kk * (1 - kk ^ 2) * (7 - 3 * kk ^ 2) / 8 := by
  subst epolyk
  ring

/-- For a π rotation, one minus the BB1 fidelity polynomial at kk = 1 − dd equals dd³·(20 − 15·dd + 3·dd²)/8, where dd is the single-pulse infidelity. -/
theorem bb1_infidelity_in_terms_of_single_pulse_infidelity (dd : ℝ) :
    1 - (15 * (1 - dd) - 10 * (1 - dd) ^ 3 + 3 * (1 - dd) ^ 5) / 8 = dd ^ 3 * (20 - 15 * dd + 3 * dd ^ 2) / 8 := by
  ring

/-- Five halves times the cube of π²·ep²/8, the leading infidelity of a single π pulse, equals 5·π⁶·ep⁶/2¹⁰. -/
theorem five_halves_cube_of_leading_single_pulse_infidelity (ep : ℝ) :
    5 / 2 * (π ^ 2 * ep ^ 2 / 8) ^ 3 = 5 * π ^ 6 * ep ^ 6 / 2 ^ 10 := by
  ring

end TheBbCompositeRotationFirstOrder
